import Mathlib

/-!
# Ion in a two-gap radio-frequency resonator: gain factor and motion within a gap

An ion (mass m, charge q) moves along z through two gaps of width g, centres d apart, between grounded electrodes and a tube at potential V·sin(psi), with phase psi = ωt+φ. Motion is Newtonian, without space charge; the field is quasi-static, uniform in each gap and zero elsewhere.

Treating the velocity v as constant, the peak energy gain is 2qV|G|, with gain factor G = sin(th)·sin(rr·th)/(rr·th). Here th = ωd/(2v) is half the phase advance between gap centres, and rr = g/d.

For varying velocity, the scaled position is ζ = ωz/v₀ (v₀ is the design velocity) and the scaled velocity is w = dζ/d(psi). Within a gap, Newton's law reads dw/d(psi) = sg·aa·sin(psi), where aa = qV/(mgωv₀) and sg is −1 in the first gap, +1 in the second. The ion enters the gap at phase psii with scaled velocity wi.
-/

open Real

namespace IonInATwoGapRadio

/-- For positive th and rr with sin(th) and sin(rr·th) nonzero, the logarithmic derivative of the gain factor with respect to th is (dG/d(th))/G = cot(th) + rr·cot(rr·th) − 1/th. -/
theorem gain_factor_logarithmic_derivative (th rr : ℝ) (hth : 0 < th) (hrr : 0 < rr) (hne : sin th * sin (rr * th) / (rr * th) ≠ 0)
    (hne1 : sin th ≠ 0) (hne2 : sin (rr * th) ≠ 0) :
    deriv (fun th ↦ sin th * sin (rr * th) / (rr * th)) th / (sin th * sin (rr * th) / (rr * th)) = cos th / sin th + rr * cos (rr * th) / sin (rr * th) - 1 / th := by
  have hder : HasDerivAt (fun th ↦ sin th * sin (rr * th) / (rr * th)) _ th :=
    ((hasDerivAt_id' _).sin.fun_mul ((hasDerivAt_id' _).const_mul rr).sin).fun_div ((hasDerivAt_id' _).const_mul rr) (by positivity)
  rw [hder.deriv]
  field_simp

/-- The scaled velocity w = wi + sg·aa·(cos(psii) − cos(psi)) satisfies the equation of motion within a gap, dw/d(psi) = sg·aa·sin(psi). -/
theorem gap_velocity_satisfies_equation_of_motion (aa wi psi psii sg : ℝ) (haa : 0 < aa) (hwi : 0 < wi) :
    deriv (fun psi ↦ wi + sg * aa * (cos psii - cos psi)) psi = sg * aa * sin psi := by
  have hder : HasDerivAt (fun psi ↦ wi + sg * aa * (cos psii - cos psi)) _ psi :=
    (((hasDerivAt_id' _).cos.const_sub (cos psii)).const_mul (sg * aa)).const_add wi
  rw [hder.deriv]
  ring

/-- The derivative with respect to the phase psi of the scaled displacement within a gap, (wi + sg·aa·cos(psii))·(psi − psii) − sg·aa·(sin(psi) − sin(psii)), is the scaled velocity wi + sg·aa·(cos(psii) − cos(psi)). -/
theorem gap_displacement_derivative_eq_velocity (aa wi psi psii sg : ℝ) (haa : 0 < aa) (hwi : 0 < wi) :
    deriv (fun psi ↦ (wi + sg * aa * cos psii) * (psi - psii) - sg * aa * (sin psi - sin psii)) psi = wi + sg * aa * (cos psii - cos psi) := by
  have hder : HasDerivAt (fun psi ↦ (wi + sg * aa * cos psii) * (psi - psii) - sg * aa * (sin psi - sin psii)) _ psi :=
    (((hasDerivAt_id' _).sub_const psii).const_mul (wi + sg * aa * cos psii)).fun_sub (((hasDerivAt_id' _).sin.sub_const (sin psii)).const_mul (sg * aa))
  rw [hder.deriv]
  ring

end IonInATwoGapRadio
